import Mathlib

/-!
# Van der Waals fluid: pressure, Gibbs–Duhem relation and the cubic for the density

A one-component van der Waals fluid, p = k_BT/(v − b) − a/v², models the liquid and vapour along a vapour-pressure curve. Volumes and energies are per molecule.

Here bt is β = 1/(k_BT), aa is the attraction constant a, bb is the excluded volume b, w is the free volume v − b, vS is the volume v = w + b, and pS is the pressure p. The Helmholtz energy f is taken as βf = −ln(w/b) − βa/(w + b) + (3/2) ln β, whose last term depends on temperature alone. The chemical potential is μ = f + pv.

With critical temperature T_c and pressure p_c, the reduced variables are t = T/T_c, P = p/p_c and the density r = 3b/v. In the spinodal factorisation, z is the variable reduced density and r is the double root.
-/

open Real

namespace VanDerWaalsFluidPressureGibbs

/-- At fixed temperature, minus the derivative of βf with respect to the free volume w, divided by β, equals the van der Waals pressure 1/(βw) − a/v². -/
theorem helmholtz_energy_gives_van_der_waals_pressure (bt w aa bb vS pS : ℝ) (hbt : 0 < bt) (hw : 0 < w) (haa : 0 < aa) (hbb : 0 < bb)
    (evS : vS = w + bb) (epS : pS = 1 / (bt * w) - aa / vS ^ 2) :
    (-deriv (fun w ↦ (-log (w / bb)) - bt * aa / (w + bb) + 3 * log bt / 2) w) / bt = pS := by
  subst epS evS
  have hder : HasDerivAt (fun w ↦ (-log (w / bb)) - bt * aa / (w + bb) + 3 * log bt / 2) _ w :=
    ((((hasDerivAt_id' _).div_const bb).log (by positivity)).fun_neg.fun_sub ((hasDerivAt_const _ (bt * aa)).fun_div ((hasDerivAt_id' _).add_const bb) (by positivity))).add_const (3 * log bt / 2)
  rw [hder.deriv]
  field_simp
  ring

/-- Along an isotherm of the van der Waals fluid, the derivative of βμ = βf + βpv with respect to the free volume w equals βv times the derivative of the pressure with respect to w. -/
theorem gibbs_duhem_at_fixed_temperature (bt w aa bb vS : ℝ) (hbt : 0 < bt) (hw : 0 < w) (haa : 0 < aa) (hbb : 0 < bb)
    (evS : vS = w + bb) :
    deriv (fun w ↦ (-log (w / bb)) - bt * aa / (w + bb) + 3 * log bt / 2 + bt * (1 / (bt * w) - aa / (w + bb) ^ 2) * (w + bb)) w = bt * vS * deriv (fun w ↦ 1 / (bt * w) - aa / (w + bb) ^ 2) w := by
  subst evS
  have hder1 : HasDerivAt (fun w ↦ (-log (w / bb)) - bt * aa / (w + bb) + 3 * log bt / 2 + bt * (1 / (bt * w) - aa / (w + bb) ^ 2) * (w + bb)) _ w :=
    (((((hasDerivAt_id' _).div_const bb).log (by positivity)).fun_neg.fun_sub ((hasDerivAt_const _ (bt * aa)).fun_div ((hasDerivAt_id' _).add_const bb) (by positivity))).add_const (3 * log bt / 2)).fun_add (((((hasDerivAt_const _ 1).fun_div ((hasDerivAt_id' _).const_mul bt) (by positivity)).fun_sub ((hasDerivAt_const _ aa).fun_div (((hasDerivAt_id' _).add_const bb).fun_pow 2) (by positivity))).const_mul bt).fun_mul ((hasDerivAt_id' _).add_const bb))
  have hder2 : HasDerivAt (fun w ↦ 1 / (bt * w) - aa / (w + bb) ^ 2) _ w :=
    ((hasDerivAt_const _ 1).fun_div ((hasDerivAt_id' _).const_mul bt) (by positivity)).fun_sub ((hasDerivAt_const _ aa).fun_div (((hasDerivAt_id' _).add_const bb).fun_pow 2) (by positivity))
  rw [hder1.deriv, hder2.deriv]
  field_simp
  ring

/-- For r ≠ 3, the difference between the reduced van der Waals pressure 8tr/(3 − r) − 3r² and P, multiplied by (3 − r)/3, equals the cubic r³ − 3r² + (8t + P)r/3 − P. -/
theorem reduced_equation_of_state_as_cubic_in_density (t P r : ℝ) (ht : 0 < t) (hP : 0 < P) (hr : 0 < r) (hne : 3 - r ≠ 0) :
    (8 * t * r / (3 - r) - 3 * r ^ 2 - P) * (3 - r) / 3 = r ^ 3 - 3 * r ^ 2 + (8 * t + P) * r / 3 - P := by
  field_simp
  ring

/-- At the spinodal values t = r(3 − r)²/4 and P = r²(3 − 2r), the density cubic z³ − 3z² + (8t + P)z/3 − P factorises as (z − r)²(z − (3 − 2r)). -/
theorem density_cubic_factorises_on_spinodal (r z : ℝ) (hr : 0 < r) (hz : 0 < z) :
    z ^ 3 - 3 * z ^ 2 + (8 * (r * (3 - r) ^ 2 / 4) + r ^ 2 * (3 - 2 * r)) * z / 3 - r ^ 2 * (3 - 2 * r) = (z - r) ^ 2 * (z - 3 + 2 * r) := by
  ring

end VanDerWaalsFluidPressureGibbs
